import Mathlib

/-!
# Beryllium UHF determinant: valence energy and stability-matrix elements

Beryllium is modelled with a frozen 1s core and real valence orbitals s (2s) and x, y, z (2p). An unrestricted Hartree-Fock (UHF) determinant occupies o = cosθ·s+sinθ·z (spin α) and ō = cosθ·s−sinθ·z (spin β), with virtual partners v = −sinθ·s+cosθ·z and v̄ = sinθ·s+cosθ·z. Here u = sin²θ.

The 2s and 2p one-electron energies, core field included, are yhs and yhp. Two-electron integrals in chemists' notation are yJs = (ss|ss), yJ = (ss|zz), yK = (sz|sz), yF0+4·yF2 = (zz|zz) and yF0−2·yF2 = (xx|zz). Premises expand yoo = (oo|ōō) in these integrals and define ytau = yhp−yhs−yJs+yJ−2·yK and yLam = yJs+yF0+4·yF2−2·yJ+4·yK. The operator f̃ is the one-electron operator plus the Coulomb potential of ō².

The expressions for energies and matrix elements are taken as given. The positivity hypotheses are unused in the proofs; the model's yhs and yhp are negative.
-/

open Real

namespace BerylliumUhfDeterminantValenceEnergyAnd

/-- The UHF valence energy 2(1−u)·yhs + 2u·yhp + yoo equals the energy 2·yhs + yJs of the restricted determinant s² plus 2·ytau·u + yLam·u². -/
theorem uhf_energy_quadratic_in_p_weight (u yhs yhp yJs yJ yK yF0 yF2 yLam yoo ytau : ℝ) (hu : 0 < u) (hyhs : 0 < yhs)
    (hyhp : 0 < yhp) (hyJs : 0 < yJs) (hyJ : 0 < yJ) (hyK : 0 < yK) (hyF0 : 0 < yF0)
    (hyF2 : 0 < yF2) (eyLam : yLam = yJs + yF0 + 4 * yF2 - 2 * yJ + 4 * yK)
    (eyoo : yoo = (1 - u) ^ 2 * yJs + 2 * u * (1 - u) * (yJ - 2 * yK) + u ^ 2 * (yF0 + 4 * yF2))
    (eytau : ytau = yhp - yhs - yJs + yJ - 2 * yK) :
    2 * (1 - u) * yhs + 2 * u * yhp + yoo = 2 * yhs + yJs + 2 * ytau * u + yLam * u ^ 2 := by
  subst eytau eyoo eyLam
  ring

/-- The difference between the diagonal elements f̃_xx = yhp + (1−u)·yJ + u·(yF0 − 2·yF2) and f̃_oo = (1−u)·yhs + u·yhp + yoo equals (1−u)(ytau + yLam·u + 2·yK) − 6u·yF2. -/
theorem px_to_occupied_diagonal_gap (u yhs yhp yJs yJ yK yF0 yF2 yLam yoo ytau : ℝ) (hu : 0 < u) (hyhs : 0 < yhs)
    (hyhp : 0 < yhp) (hyJs : 0 < yJs) (hyJ : 0 < yJ) (hyK : 0 < yK) (hyF0 : 0 < yF0)
    (hyF2 : 0 < yF2) (eyLam : yLam = yJs + yF0 + 4 * yF2 - 2 * yJ + 4 * yK)
    (eyoo : yoo = (1 - u) ^ 2 * yJs + 2 * u * (1 - u) * (yJ - 2 * yK) + u ^ 2 * (yF0 + 4 * yF2))
    (eytau : ytau = yhp - yhs - yJs + yJ - 2 * yK) :
    yhp + (1 - u) * yJ + u * (yF0 - 2 * yF2) - ((1 - u) * yhs + u * yhp + yoo) = (1 - u) * (ytau + yLam * u + 2 * yK) - 6 * u * yF2 := by
  subst eytau eyoo eyLam
  ring

/-- The Coulomb coupling of the α and β transition densities, (vo|v̄ō) = (1−2u)²·yK − u(1−u)(yLam − 4·yK), equals yK − u(1−u)·yLam. -/
theorem transition_density_coupling_simplified (u yJs yJ yK yF0 yF2 yLam : ℝ) (hu : 0 < u) (hyJs : 0 < yJs) (hyJ : 0 < yJ)
    (hyK : 0 < yK) (hyF0 : 0 < yF0) (hyF2 : 0 < yF2)
    (eyLam : yLam = yJs + yF0 + 4 * yF2 - 2 * yJ + 4 * yK) :
    (1 - 2 * u) ^ 2 * yK - u * (1 - u) * (yLam - 4 * yK) = yK - u * (1 - u) * yLam := by
  subst eyLam
  ring

/-- The diagonal spin-flip element for v at the UHF stationary point, formed from f̃_vv − f̃_oo = 2·yK, minus (vo|vo) = (1−2u)²·yK + u(1−u)(yLam − 4·yK), plus (vv|oo) − (v̄v̄|oo) = −8u(1−u)·yK, equals yK − u(1−u)·yLam. This is the same expression as for the coupling (vo|v̄ō). -/
theorem spin_flip_diagonal_element_equals_coupling (u yJs yJ yK yF0 yF2 yLam : ℝ) (hu : 0 < u) (hyJs : 0 < yJs) (hyJ : 0 < yJ)
    (hyK : 0 < yK) (hyF0 : 0 < yF0) (hyF2 : 0 < yF2)
    (eyLam : yLam = yJs + yF0 + 4 * yF2 - 2 * yJ + 4 * yK) :
    2 * yK - ((1 - 2 * u) ^ 2 * yK + u * (1 - u) * (yLam - 4 * yK)) - 8 * u * (1 - u) * yK = yK - u * (1 - u) * yLam := by
  subst eyLam
  ring

end BerylliumUhfDeterminantValenceEnergyAnd
